import Mathlib

/-!
# Counting nuclear configurations for the EPR lines of a strongly exchange-coupled biradical

A biradical has two electron spins with isotropic exchange coupling J. Each has the secular hyperfine coupling a to its own nucleus of spin I, with projection m₁ or m₂. Assume strong field, high temperature and weak microwaves. For |J| ≫ |a|, the EPR lines lie at offsets aM/2 from the Larmor frequency, where M = m₁ + m₂. Their intensities are proportional to the number of configurations (m₁, m₂) with that M, which is N = 2I + 1 − |M|.

The theorems are polynomial identities for this count. The real variable zz is a bookkeeping variable without physical meaning. One nucleus is represented by 1 + zz + … + zz^(2I), with one term per projection. In the square of this polynomial, the coefficient of zz^(M + 2I) counts the configurations with sum M.
-/

open Real

namespace CountingNuclearConfigurationsForTheEpr

/-- For two nuclei with I = 1, such as ¹⁴N, the squared counting polynomial (1 + zz + zz²)² has coefficients 1, 2, 3, 2, 1. These are the numbers of configurations with M = −2, …, 2. -/
theorem two_spin_one_nuclei_quintet_counts (zz : ℝ) :
    (1 + zz + zz ^ 2) ^ 2 = 1 + 2 * zz + 3 * zz ^ 2 + 2 * zz ^ 3 + zz ^ 4 := by
  ring

/-- For two nuclei with I = 1/2, such as ¹⁵N, the values N = 2 − |M| at M = −1, 0, 1 are the coefficients 1, 2, 1 of the squared counting polynomial (1 + zz)². -/
theorem two_spin_half_nuclei_triplet_counts (zz : ℝ) :
    2 - |-1| + (2 - |0|) * zz + (2 - |1|) * zz ^ 2 = (1 + zz) ^ 2 := by
  ring

end CountingNuclearConfigurationsForTheEpr
